import Mathlib

/-!
# Rittner's model of an ionic molecule: dipole field, polarisation energy and well depth

Ions of charge ±q and polarisabilities a, b, a distance r apart, carry induced point dipoles (Gaussian units). In the field theorems, p1 is a dipole at the origin, y the axial coordinate and r a distance from the dipole. Ufull is the self-consistent polarisation energy, Utr its truncation after r⁻⁷, and xs = 4ab/r⁶ the feedback parameter.

The potential sums Coulomb attraction, Utr, dispersion −C/r⁶ and repulsion A·exp(−r/rhos). In the well-depth theorems, r is the equilibrium distance and kk the force constant; A and rhos are fitted to both. The attractive terms there have magnitudes v1 = q²/r, v4 = q²(a+b)/(2r⁴), v6 = C/r⁶, v7 = 2q²ab/r⁷. With Tb = Σn·vn and Tc = Σn(n+1)·vn, the well depth is Σvn − Tb²/(kk·r²+Tc). The expressions for Ufull, rhos and the depth are taken as given.
-/

open Real

namespace RittnerSModelOfAnIonic

/-- At y > 0 on the axis, minus the derivative of the dipole potential p1/y² is the field 2·p1/y³. -/
theorem axial_dipole_field_on_positive_side (p1 y : ℝ) (hp1 : 0 < p1) (hy : 0 < y) :
    -deriv (fun y ↦ p1 / y ^ 2) y = 2 * p1 / y ^ 3 := by
  have hder : HasDerivAt (fun y ↦ p1 / y ^ 2) _ y :=
    (hasDerivAt_const _ p1).fun_div ((hasDerivAt_id' _).fun_pow 2) (by positivity)
  rw [hder.deriv]
  field_simp
  ring

/-- On the negative side of the axis, where the dipole potential is −p1/y², minus its derivative at y = −r is the field 2·p1/r³, parallel to the dipole. -/
theorem axial_dipole_field_on_negative_side (r p1 : ℝ) (hr : 0 < r) (hp1 : 0 < p1) (hne : (-r) ^ 2 ≠ 0) :
    -deriv (fun y ↦ (-p1) / y ^ 2) (-r) = 2 * p1 / r ^ 3 := by
  have hder : HasDerivAt (fun y ↦ (-p1) / y ^ 2) _ (-r) :=
    (hasDerivAt_const _ (-p1)).fun_div ((hasDerivAt_id' _).fun_pow 2) (by positivity)
  rw [hder.deriv]
  field_simp
  ring

/-- For the uncoupled dipoles a·q/r² and b·q/r², the Coulomb, charge–dipole and dipole–dipole energies plus the work of polarising the ions exceed the Coulomb energy −q²/r by the negative amount Utr, the truncated polarisation energy. -/
theorem uncoupled_dipoles_give_truncated_polarisation_energy (r a b q Utr : ℝ) (hr : 0 < r) (ha : 0 < a) (hb : 0 < b) (hq : 0 < q)
    (eUtr : Utr = (-q ^ 2) * (a + b) / (2 * r ^ 4) - 2 * q ^ 2 * a * b / r ^ 7) :
    (-q ^ 2) / r - q * (a * q / r ^ 2 + b * q / r ^ 2) / r ^ 2 - 2 * (a * q / r ^ 2) * (b * q / r ^ 2) / r ^ 3 + (a * q / r ^ 2) ^ 2 / (2 * a) + (b * q / r ^ 2) ^ 2 / (2 * b) + q ^ 2 / r = Utr := by
  subst eUtr
  field_simp
  ring

/-- If the full polarisation energy is Ufull = Utr/(1 − xs) with xs ≠ 1, the remainder Ufull − Utr is xs times Ufull. -/
theorem truncation_omits_fraction_xs_of_polarisation_energy (r a b q Utr xs Ufull : ℝ) (hr : 0 < r) (ha : 0 < a) (hb : 0 < b) (hq : 0 < q)
    (hne : 1 - xs ≠ 0)
    (eUtr : Utr = (-q ^ 2) * (a + b) / (2 * r ^ 4) - 2 * q ^ 2 * a * b / r ^ 7)
    (exs : xs = 4 * a * b / r ^ 6) (eUfull : Ufull = Utr / (1 - xs)) :
    Ufull - Utr = xs * Ufull := by
  subst eUfull exs eUtr
  grind

/-- With the equilibrium distance, the force constant and the other attractive terms fixed, and the repulsion refitted, the derivative of the well depth with respect to the Coulomb term v1 is (1 − s)² + s², where s = rhos/r. -/
theorem well_depth_derivative_in_coulomb_term (r v1 v4 v6 v7 kk Tb Tc rhos : ℝ) (hr : 0 < r) (hv1 : 0 < v1) (hv4 : 0 < v4)
    (hv6 : 0 < v6) (hv7 : 0 < v7) (hkk : 0 < kk) (eTb : Tb = v1 + 4 * v4 + 6 * v6 + 7 * v7)
    (eTc : Tc = 2 * v1 + 20 * v4 + 42 * v6 + 56 * v7)
    (erhos : rhos = r * Tb / (kk * r ^ 2 + Tc)) :
    deriv (fun v1 ↦ v1 + v4 + v6 + v7 - (v1 + 4 * v4 + 6 * v6 + 7 * v7) ^ 2 / (kk * r ^ 2 + (2 * v1 + 20 * v4 + 42 * v6 + 56 * v7))) v1 = (1 - rhos / r) ^ 2 + (rhos / r) ^ 2 := by
  subst erhos eTc eTb
  have hder : HasDerivAt (fun v1 ↦ v1 + v4 + v6 + v7 - (v1 + 4 * v4 + 6 * v6 + 7 * v7) ^ 2 / (kk * r ^ 2 + (2 * v1 + 20 * v4 + 42 * v6 + 56 * v7))) _ v1 :=
    ((((hasDerivAt_id' _).add_const v4).add_const v6).add_const v7).fun_sub ((((((hasDerivAt_id' _).add_const (4 * v4)).add_const (6 * v6)).add_const (7 * v7)).fun_pow 2).fun_div ((((((hasDerivAt_id' _).const_mul 2).add_const (20 * v4)).add_const (42 * v6)).add_const (56 * v7)).const_add (kk * r ^ 2)) (by positivity))
  rw [hder.deriv]
  field_simp
  ring

/-- With the equilibrium distance, the force constant and the other attractive terms fixed, and the repulsion refitted, the derivative of the well depth with respect to the charge–induced-dipole term v4 is (1 − 4s)² + 4s², where s = rhos/r. -/
theorem well_depth_derivative_in_charge_induced_dipole_term (r v1 v4 v6 v7 kk Tb Tc rhos : ℝ) (hr : 0 < r) (hv1 : 0 < v1) (hv4 : 0 < v4)
    (hv6 : 0 < v6) (hv7 : 0 < v7) (hkk : 0 < kk) (eTb : Tb = v1 + 4 * v4 + 6 * v6 + 7 * v7)
    (eTc : Tc = 2 * v1 + 20 * v4 + 42 * v6 + 56 * v7)
    (erhos : rhos = r * Tb / (kk * r ^ 2 + Tc)) :
    deriv (fun v4 ↦ v1 + v4 + v6 + v7 - (v1 + 4 * v4 + 6 * v6 + 7 * v7) ^ 2 / (kk * r ^ 2 + (2 * v1 + 20 * v4 + 42 * v6 + 56 * v7))) v4 = (1 - 4 * rhos / r) ^ 2 + 4 * (rhos / r) ^ 2 := by
  subst erhos eTc eTb
  have hder : HasDerivAt (fun v4 ↦ v1 + v4 + v6 + v7 - (v1 + 4 * v4 + 6 * v6 + 7 * v7) ^ 2 / (kk * r ^ 2 + (2 * v1 + 20 * v4 + 42 * v6 + 56 * v7))) _ v4 :=
    ((((hasDerivAt_id' _).const_add v1).add_const v6).add_const v7).fun_sub (((((((hasDerivAt_id' _).const_mul 4).const_add v1).add_const (6 * v6)).add_const (7 * v7)).fun_pow 2).fun_div ((((((hasDerivAt_id' _).const_mul 20).const_add (2 * v1)).add_const (42 * v6)).add_const (56 * v7)).const_add (kk * r ^ 2)) (by positivity))
  rw [hder.deriv]
  field_simp
  ring

end RittnerSModelOfAnIonic
